import Mathlib

/-!
# Generation rate, retention time and junction capacitance of a DRAM storage node

A DRAM storage node of constant capacitance forms a reverse-biased, abrupt, one-sided n⁺p junction. Pairs generated at Shockley–Read–Hall centres in its carrier-free depletion layer discharge it. Here nis is the intrinsic density, tns and tps are the electron and hole lifetimes, and z is the centres' energy above the intrinsic level divided by kT.

The total junction drop u is the sum of node voltage, built-in voltage and substrate bias magnitude w. The depletion width is W = √(2·es·u/(qs·Ns)), with permittivity es, elementary charge qs and acceptor density Ns. The current is proportional to W, so du/dt = −aa·√u with a positive constant aa. The retention time, for falling from the written voltage to the read threshold, is then 2(√(u0+w) − √(u1+w))/aa, where u0 is the written voltage and u1 the threshold, each plus the built-in voltage.
-/

open Real

namespace GenerationRateRetentionTimeAndJunction

/-- With the electron and hole densities set to zero, the Shockley–Read–Hall generation rate for centres above the intrinsic level (z > 0) equals the intrinsic density nis divided by the generation lifetime tps·exp(z) + tns·exp(−z). -/
theorem srh_generation_rate_at_zero_carrier_density (nis tns tps z : ℝ) (hnis : 0 < nis) (htns : 0 < tns) (htps : 0 < tps) (hz : 0 < z)
    (hne : tps * (0 + nis * exp z) + tns * (0 + nis * exp (-z)) ≠ 0) :
    (nis ^ 2 - 0 * 0) / (tps * (0 + nis * exp z) + tns * (0 + nis * exp (-z))) = nis / (tps * exp z + tns * exp (-z)) := by
  field_simp
  ring

/-- At fixed u0, u1 and aa, the derivative of the retention time with respect to the substrate bias magnitude w is (1/√(u0+w) − 1/√(u1+w))/aa. -/
theorem retention_time_derivative_wrt_substrate_bias (w u0 u1 aa : ℝ) (hw : 0 < w) (hu0 : 0 < u0) (hu1 : 0 < u1) (haa : 0 < aa) :
    deriv (fun w ↦ 2 * (√(u0 + w) - √(u1 + w)) / aa) w = (1 / √(u0 + w) - 1 / √(u1 + w)) / aa := by
  have hder : HasDerivAt (fun w ↦ 2 * (√(u0 + w) - √(u1 + w)) / aa) _ w :=
    (((((hasDerivAt_id' _).const_add u0).sqrt (by positivity)).fun_sub (((hasDerivAt_id' _).const_add u1).sqrt (by positivity))).const_mul 2).div_const aa
  rw [hder.deriv]
  ring

/-- The derivative of the depletion charge per unit area, qs·Ns·W, with respect to the total junction drop u equals es/W. This derivative is the junction capacitance per unit area. -/
theorem junction_capacitance_per_area_eq_permittivity_div_width (u qs Ns es : ℝ) (hu : 0 < u) (hqs : 0 < qs) (hNs : 0 < Ns) (hes : 0 < es) :
    deriv (fun u ↦ qs * Ns * √(2 * es * u / (qs * Ns))) u = es / √(2 * es * u / (qs * Ns)) := by
  have hder : HasDerivAt (fun u ↦ qs * Ns * √(2 * es * u / (qs * Ns))) _ u :=
    ((((hasDerivAt_id' _).const_mul (2 * es)).div_const (qs * Ns)).sqrt (by positivity)).const_mul (qs * Ns)
  rw [hder.deriv]
  field_simp

end GenerationRateRetentionTimeAndJunction
